import Mathlib

/-!
# Unity-gain input levels of the resistive-load inverter and a misplaced factor of two

An n-channel square-law transistor with grounded source and threshold V_T has its drain joined to the supply Vd through a resistance Rs. The output draws no static current. Here u is the input voltage minus V_T, v is the output voltage, ks = μ·Cox·W/L is the transconductance parameter (mobility × gate capacitance per area × channel width/length), Ks = ks/2, and a = 1/(ks·Rs).

The transistor carries ks·u²/2 in saturation (v ≥ u > 0) and ks·(uv − v²/2) in the triode region (v < u). Equating these to the load current (Vd − v)/Rs gives v = Vd − u²/(2a) and the triode balance a(Vd − v) = uv − v²/2. The faulty triode law ks·(2uv − v²) puts ks where Ks belongs and gives the faulty balance a(Vd − v) = 2uv − v². The input levels V_IL < V_IH are where dv/du = −1.
-/

open Real

namespace UnityGainInputLevelsOfThe

/-- At the overdrive u = a, which corresponds to V_IL, the saturation output Vd − u²/(2a) equals Vd − a/2. -/
theorem saturated_output_at_lower_unity_gain_level (a Vd : ℝ) (ha : 0 < a) (hVd : 0 < Vd) :
    Vd - a ^ 2 / (2 * a) = Vd - a / 2 := by
  field_simp

/-- With u = 2v − a/2, the unity-gain condition of the faulty law, the difference 2uv − v² − a(Vd − v) between the sides of the faulty balance equals 3v² − a·Vd. -/
theorem faulty_balance_under_unity_gain_substitution (v a Vd : ℝ) (hv : 0 < v) (ha : 0 < a) (hVd : 0 < Vd) :
    2 * (2 * v - a / 2) * v - v ^ 2 - a * (Vd - v) = 3 * v ^ 2 - a * Vd := by
  ring

/-- The faulty balance solved for the overdrive, u(v) = a(Vd − v)/(2v) + v/2, has slope du/dv = −1 at the output v = √(a·Vd/3). -/
theorem faulty_balance_slope_eq_neg_one (a Vd : ℝ) (ha : 0 < a) (hVd : 0 < Vd) :
    deriv (fun v ↦ a * (Vd - v) / (2 * v) + v / 2) (√(a * Vd / 3)) = -1 := by
  have hder : HasDerivAt (fun v ↦ a * (Vd - v) / (2 * v) + v / 2) _ (√(a * Vd / 3)) :=
    ((((hasDerivAt_id' _).const_sub Vd).const_mul a).fun_div ((hasDerivAt_id' _).const_mul 2) (by positivity)).fun_add ((hasDerivAt_id' _).div_const 2)
  rw [hder.deriv]
  field_simp
  rw [Real.sq_sqrt (by positivity)]
  ring

/-- At the boundary v = u, the faulty triode law gives ks·u², which is twice the saturation current. -/
theorem faulty_triode_current_at_boundary (u ks : ℝ) (hu : 0 < u) (hks : 0 < ks) :
    ks * (2 * u * u - u ^ 2) = ks * u ^ 2 := by
  ring

/-- At the boundary v = u, the correct triode law gives the saturation current ks·u²/2. -/
theorem triode_current_eq_saturation_current_at_boundary (u ks : ℝ) (hu : 0 < u) (hks : 0 < ks) :
    ks * (u * u - u ^ 2 / 2) = ks * u ^ 2 / 2 := by
  ring

/-- The form 2uv − v² multiplied by ks/2 equals the correct triode current ks·(uv − v²/2). -/
theorem triode_conventions_agree_with_halved_parameter (u v ks : ℝ) (hu : 0 < u) (hv : 0 < v) (hks : 0 < ks) :
    ks / 2 * (2 * u * v - v ^ 2) = ks * (u * v - v ^ 2 / 2) := by
  ring

/-- For v > 0, the correct triode balance solved for the overdrive, u(v) = a(Vd − v)/v + v/2, has derivative du/dv = −(a + u − v)/v. -/
theorem triode_overdrive_derivative_wrt_output (v a Vd : ℝ) (hv : 0 < v) (ha : 0 < a) (hVd : 0 < Vd) :
    deriv (fun v ↦ a * (Vd - v) / v + v / 2) v = (-(a + (a * (Vd - v) / v + v / 2) - v)) / v := by
  have hder : HasDerivAt (fun v ↦ a * (Vd - v) / v + v / 2) _ v :=
    ((((hasDerivAt_id' _).const_sub Vd).const_mul a).fun_div (hasDerivAt_id' _) (by positivity)).fun_add ((hasDerivAt_id' _).div_const 2)
  rw [hder.deriv]
  field_simp
  ring

/-- With u = 2v − a, the unity-gain condition of the correct triode law, the difference uv − v²/2 − a(Vd − v) between the sides of the triode balance equals 3v²/2 − a·Vd. -/
theorem triode_balance_under_unity_gain_substitution (v a Vd : ℝ) (hv : 0 < v) (ha : 0 < a) (hVd : 0 < Vd) :
    (2 * v - a) * v - v ^ 2 / 2 - a * (Vd - v) = 3 * v ^ 2 / 2 - a * Vd := by
  ring

/-- The overdrive u(v) = a(Vd − v)/v + v/2 given by the correct triode balance has slope du/dv = −1 at the output v = √(2a·Vd/3). -/
theorem triode_balance_slope_eq_neg_one (a Vd : ℝ) (ha : 0 < a) (hVd : 0 < Vd) :
    deriv (fun v ↦ a * (Vd - v) / v + v / 2) (√(2 * a * Vd / 3)) = -1 := by
  have hder : HasDerivAt (fun v ↦ a * (Vd - v) / v + v / 2) _ (√(2 * a * Vd / 3)) :=
    ((((hasDerivAt_id' _).const_sub Vd).const_mul a).fun_div (hasDerivAt_id' _) (by positivity)).fun_add ((hasDerivAt_id' _).div_const 2)
  rw [hder.deriv]
  field_simp
  rw [Real.sq_sqrt (by positivity)]
  ring

/-- With ks = 2·Ks, the expression √(8Vd/(3·ks·Rs)) − 1/(ks·Rs) for V_IH − V_T equals √(4Vd/(3·Ks·Rs)) − 1/(2·Ks·Rs). -/
theorem upper_unity_gain_overdrive_in_halved_parameter (Vd Ks Rs : ℝ) (hVd : 0 < Vd) (hKs : 0 < Ks) (hRs : 0 < Rs) :
    √(8 * Vd / (3 * (2 * Ks) * Rs)) - 1 / (2 * Ks * Rs) = √(4 * Vd / (3 * Ks * Rs)) - 1 / (2 * Ks * Rs) := by
  ring

end UnityGainInputLevelsOfThe
